import Mathlib

/-!
# Dissociative adsorption on a row of sites

Diatomic molecules adsorb on an infinite straight row of equivalent sites, initially empty. Each molecule dissociates onto two neighbouring empty sites, one atom on each. Every empty neighbour pair is filled at the same constant rate k, independently of its surroundings, and atoms neither move nor desorb.

The dimensionless time tau is kt, where t is the time since adsorption began. P2 is the probability that two given neighbouring sites are both empty, and cov is the coverage, the fraction of occupied sites. Both enter as explicit functions of tau. The symbol mf is the coverage in the mean-field approximation, which treats the two sites of a pair as statistically independent.
-/

open Real

namespace DissociativeAdsorptionOnARowOf

/-- The coverage 1 − exp(−2(1 − exp(−τ))) has a derivative with respect to the dimensionless time τ equal to twice the probability of an empty neighbour pair. -/
theorem deriv_coverage_eq_two_mul_empty_pair_probability (tau P2 : ℝ) (htau : 0 < tau) (eP2 : P2 = exp (-tau) * exp ((-2) * (1 - exp (-tau)))) :
    deriv (fun tau ↦ 1 - exp ((-2) * (1 - exp (-tau)))) tau = 2 * P2 := by
  subst eP2
  have hder : HasDerivAt (fun tau ↦ 1 - exp ((-2) * (1 - exp (-tau)))) _ tau :=
    (((hasDerivAt_id' _).fun_neg.exp.const_sub 1).const_mul (-2)).exp.const_sub 1
  rw [hder.deriv]
  ring

/-- The mean-field coverage 2τ/(1 + 2τ) has a derivative with respect to τ equal to twice the square of the mean-field fraction of empty sites. -/
theorem mean_field_coverage_satisfies_rate_equation (tau mf : ℝ) (htau : 0 < tau) (emf : mf = 2 * tau / (1 + 2 * tau)) :
    deriv (fun tau ↦ 2 * tau / (1 + 2 * tau)) tau = 2 * (1 - mf) ^ 2 := by
  subst emf
  have hder : HasDerivAt (fun tau ↦ 2 * tau / (1 + 2 * tau)) _ tau :=
    ((hasDerivAt_id' _).const_mul 2).fun_div (((hasDerivAt_id' _).const_mul 2).const_add 1) (by positivity)
  rw [hder.deriv]
  field_simp
  ring

/-- The probability of an empty neighbour pair can be written in terms of the coverage θ alone, as (1 − θ)(1 + ½ ln(1 − θ)). -/
theorem empty_pair_probability_as_function_of_coverage (tau P2 cov : ℝ) (htau : 0 < tau) (eP2 : P2 = exp (-tau) * exp ((-2) * (1 - exp (-tau))))
    (ecov : cov = 1 - exp ((-2) * (1 - exp (-tau)))) :
    (1 - cov) * (1 + log (1 - cov) / 2) = P2 := by
  subst ecov eP2
  simp
  ring

end DissociativeAdsorptionOnARowOf
